import Mathlib

/-!
# Algebraic and calculus steps for the Galitskii ladder equation and its Cooper poles

Fermions of mass m fill two internal states equally at zero temperature, with Fermi wave number k_F and Fermi energy E_F. Their contact interaction, with scattering length a, is summed in ladder diagrams. Units are ħ = m = 1.

A pair of energy E has wave vectors P/2 ± Q with occupations n1 and n2. Here Ptot = |P|, q = |Q|, and ct is the cosine of the angle between P and Q. The relative wave number k, with k² = E − Ptot²/4, is taken imaginary, k = i·kap; kk is an auxiliary number that cancels.

For P = 0 and a < 0, poles of the ladder vertex satisfy wv = Φ(wv), where wv = E/(2E_F) − 1, Φ = i(1 + s)² exp(−(Lv + 2)/s), s = √(1 + wv) and Lv = π/(2k_F|a|).
-/

open Real

namespace AlgebraicAndCalculusStepsForThe

/-- For positive n1 and n2, the factor (1 − n1)(1 − n2) for two empty states minus the factor n1·n2 for two occupied states equals 1 − n1 − n2. -/
theorem empty_minus_occupied_pair_factor (n1 n2 : ℝ) (hn1 : 0 < n1) (hn2 : 0 < n2) :
    (1 - n1) * (1 - n2) - n1 * n2 = 1 - n1 - n2 := by
  ring

/-- For positive Ptot, q and ct, the kinetic energies of the two particles add up to Ptot²/4 + q², in which the angle no longer appears. -/
theorem pair_kinetic_energy_eq_center_of_mass_plus_relative (q Ptot ct : ℝ) (hq : 0 < q) (hPtot : 0 < Ptot) (hct : 0 < ct) :
    (Ptot ^ 2 / 4 + q ^ 2 + Ptot * q * ct) / 2 + (Ptot ^ 2 / 4 + q ^ 2 - Ptot * q * ct) / 2 = Ptot ^ 2 / 4 + q ^ 2 := by
  ring

/-- For k² = −kap², the ladder integrand with both states empty, 1/(k² − q²), plus the subtraction term 1/q² equals k²/(q²(k² − q²)). -/
theorem subtracted_vacuum_integrand_as_single_fraction (kap q kk : ℝ) (hkap : 0 < kap) (hq : 0 < q) (hkk : 0 < kk)
    (hne : kk ^ 2 + kap ^ 2 - (q ^ 2 + kk ^ 2 + 2 * kap ^ 2) ≠ 0)
    (hne1 : q ^ 2 * ((-kap ^ 2) - q ^ 2) ≠ 0) :
    1 / (kk ^ 2 + kap ^ 2 - (q ^ 2 + kk ^ 2 + 2 * kap ^ 2)) + 1 / q ^ 2 = (-kap ^ 2) / (q ^ 2 * ((-kap ^ 2) - q ^ 2)) := by
  grind

/-- The derivative of ln(Φ/i) = 2 ln(1 + √(1 + wv)) − (Lv + 2)/√(1 + wv) with respect to real wv equals (Lv + 3)/2 at wv = 0. -/
theorem log_derivative_of_pole_map_at_zero (Lv : ℝ) (hLv : 0 < Lv) (hne : √(1 + 0) ≠ 0) :
    deriv (fun wv ↦ 2 * log (1 + √(1 + wv)) - (Lv + 2) / √(1 + wv)) 0 = (Lv + 3) / 2 := by
  have hder : HasDerivAt (fun wv ↦ 2 * log (1 + √(1 + wv)) - (Lv + 2) / √(1 + wv)) _ 0 :=
    ((((((hasDerivAt_id' _).const_add 1).sqrt (by positivity)).const_add 1).log (by positivity)).const_mul 2).fun_sub ((hasDerivAt_const _ (Lv + 2)).fun_div (((hasDerivAt_id' _).const_add 1).sqrt (by positivity)) (by positivity))
  rw [hder.deriv]
  ring

end AlgebraicAndCalculusStepsForThe
